import Mathlib

/-!
# Free electron sheet coupled to a single cavity mode: mode displacement, current and energy

Np free electrons (mass ma, charge −ec) in a sheet of area Sy couple minimally, diamagnetic term included, to one uniform cavity mode with vector-potential amplitude x, inertia Mo and angular frequency w. Along the polarisation, p is the total canonical momentum (one electron's in the Legendre transform).

wp2 = Np·ec²/(ma·Mo) is the squared plasma frequency, and Wsq = w²+wp2 the square of the dressed frequency W. Both gms = wp2/Wsq and gw = 1−w²/W² denote the coupling parameter γ. AK = −γ·p/(ec·Np) is the mode's displacement, D0s = Np·ec²/(ma·Sy) the free-electron Drude weight.

dA is the change in mean mode amplitude at time t after an electric pulse Ph·δ(t), which leaves external vector potential −Ph. Eext is the centre-of-mass kinetic energy plus mode-mediated interaction energy in a constant external vector potential Ax. The theorems take x, p, Ax, Ph, t and the parameters positive.
-/

open Real

namespace FreeElectronSheetCoupledToA

/-- For one electron with Lagrangian ma·v²/2 − ec·x·v along the polarisation, p·v minus the Lagrangian, evaluated at the velocity v = (p + ec·x)/ma, equals (p + ec·x)²/(2·ma). -/
theorem legendre_transform_gives_minimal_coupling (x ma ec p : ℝ) (hx : 0 < x) (hma : 0 < ma) (hec : 0 < ec) (hp : 0 < p) :
    p * ((p + ec * x) / ma) - (ma * ((p + ec * x) / ma) ^ 2 / 2 - ec * x * ((p + ec * x) / ma)) = (p + ec * x) ^ 2 / (2 * ma) := by
  field_simp
  ring

/-- The magnetic energy of the mode and the diamagnetic and paramagnetic terms add up to an oscillator potential with the dressed frequency, centred at AK and lowered by γ·p²/(2·ma·Np). -/
theorem mode_potential_is_shifted_parabola (x w Mo ma ec Np p wp2 Wsq gms AK : ℝ) (hx : 0 < x) (hw : 0 < w) (hMo : 0 < Mo)
    (hma : 0 < ma) (hec : 0 < ec) (hNp : 0 < Np) (hp : 0 < p)
    (ewp2 : wp2 = Np * ec ^ 2 / (ma * Mo)) (eWsq : Wsq = w ^ 2 + wp2)
    (egms : gms = wp2 / Wsq) (eAK : AK = (-gms) * p / (ec * Np)) :
    Mo * w ^ 2 * x ^ 2 / 2 + Np * ec ^ 2 * x ^ 2 / (2 * ma) + ec * p * x / ma = Mo * Wsq * (x - AK) ^ 2 / 2 - gms * p ^ 2 / (2 * ma * Np) := by
  subst eAK egms eWsq ewp2
  field_simp
  ring

/-- The displacement AK = −γ·p/(ec·Np) of the mode equals −ec·p/(ma·Mo·Wsq). -/
theorem mode_displacement_in_terms_of_dressed_frequency (w Mo ma ec Np p wp2 Wsq gms AK : ℝ) (hw : 0 < w) (hMo : 0 < Mo) (hma : 0 < ma)
    (hec : 0 < ec) (hNp : 0 < Np) (hp : 0 < p) (ewp2 : wp2 = Np * ec ^ 2 / (ma * Mo))
    (eWsq : Wsq = w ^ 2 + wp2) (egms : gms = wp2 / Wsq) (eAK : AK = (-gms) * p / (ec * Np)) :
    AK = (-ec) * p / (ma * Mo * Wsq) := by
  subst eAK egms eWsq ewp2
  field_simp

/-- The energy lowering γ·p²/(2·ma·Np) equals the square of the total paramagnetic current −ec·p/ma divided by 2·Mo·Wsq. -/
theorem energy_lowering_as_squared_paramagnetic_current (w Mo ma ec Np p wp2 Wsq gms : ℝ) (hw : 0 < w) (hMo : 0 < Mo) (hma : 0 < ma)
    (hec : 0 < ec) (hNp : 0 < Np) (hp : 0 < p) (ewp2 : wp2 = Np * ec ^ 2 / (ma * Mo))
    (eWsq : Wsq = w ^ 2 + wp2) (egms : gms = wp2 / Wsq) :
    gms * p ^ 2 / (2 * ma * Np) = (ec * p / ma) ^ 2 / (2 * Mo * Wsq) := by
  subst egms eWsq ewp2
  field_simp

/-- The two expressions (W/w + w/W)/4 − 1/2 and (W − w)²/(4·w·W) for the ground-state photon number are equal. -/
theorem ground_state_photon_number_forms_agree (w W : ℝ) (hw : 0 < w) (hW : 0 < W) :
    (W / w + w / W) / 4 - 1 / 2 = (W - w) ^ 2 / (4 * w * W) := by
  field_simp
  ring

/-- Given the mode response dA = γ·Ph·(1 − cos(W·t)) to the pulse, the induced sheet current density divided by the free-electron Drude weight, −(dA − Ph), equals Ph·(1 − γ + γ·cos(W·t)). -/
theorem pulse_current_from_mode_response (t w W Ph gw dA : ℝ) (ht : 0 < t) (hw : 0 < w) (hW : 0 < W) (hPh : 0 < Ph)
    (egw : gw = 1 - w ^ 2 / W ^ 2) (edA : dA = gw * Ph * (1 - cos (W * t))) :
    -(dA - Ph) = Ph * (1 - gw + gw * cos (W * t)) := by
  subst edA egw
  ring

/-- A constant external vector potential Ax, which replaces p by p + Np·ec·Ax, changes the centre-of-mass kinetic energy plus mediated interaction energy by 1 − γ times the free-electron shift ec·p·Ax/ma + Np·ec²·Ax²/(2·ma). -/
theorem energy_shift_in_constant_vector_potential (w Mo ma ec Np p Ax wp2 Wsq gms Eext : ℝ) (hw : 0 < w) (hMo : 0 < Mo) (hma : 0 < ma)
    (hec : 0 < ec) (hNp : 0 < Np) (hp : 0 < p) (hAx : 0 < Ax)
    (ewp2 : wp2 = Np * ec ^ 2 / (ma * Mo)) (eWsq : Wsq = w ^ 2 + wp2)
    (egms : gms = wp2 / Wsq)
    (eEext : Eext = (p + Np * ec * Ax) ^ 2 / (2 * ma * Np) - gms * (p + Np * ec * Ax) ^ 2 / (2 * ma * Np)) :
    Eext - ((p + Np * ec * 0) ^ 2 / (2 * ma * Np) - Np * ec ^ 2 / (ma * Mo) / (w ^ 2 + Np * ec ^ 2 / (ma * Mo)) * (p + Np * ec * 0) ^ 2 / (2 * ma * Np)) = (1 - gms) * (ec * p * Ax / ma + Np * ec ^ 2 * Ax ^ 2 / (2 * ma)) := by
  subst eEext egms eWsq ewp2
  field_simp
  ring

/-- At mode amplitude AK, the paramagnetic sheet current density −ec·p/(ma·Sy) and the diamagnetic one −D0s·AK add up to 1 − γ times the paramagnetic one. -/
theorem sheet_current_reduced_by_one_minus_coupling (w Mo ma ec Np p Sy wp2 Wsq gms AK D0s : ℝ) (hw : 0 < w) (hMo : 0 < Mo) (hma : 0 < ma)
    (hec : 0 < ec) (hNp : 0 < Np) (hp : 0 < p) (hSy : 0 < Sy)
    (ewp2 : wp2 = Np * ec ^ 2 / (ma * Mo)) (eWsq : Wsq = w ^ 2 + wp2)
    (egms : gms = wp2 / Wsq) (eAK : AK = (-gms) * p / (ec * Np))
    (eD0s : D0s = Np * ec ^ 2 / (ma * Sy)) :
    (-ec) * p / (ma * Sy) - D0s * AK = (-(1 - gms)) * ec * p / (ma * Sy) := by
  subst eD0s eAK egms eWsq ewp2
  field_simp
  ring

/-- The displacement AK of the mode equals Sy·J/(Mo·w²), where J = −(1 − γ)·ec·p/(ma·Sy) is the sheet current density. -/
theorem mode_displacement_in_terms_of_sheet_current (w Mo ma ec Np p Sy wp2 Wsq gms AK : ℝ) (hw : 0 < w) (hMo : 0 < Mo) (hma : 0 < ma)
    (hec : 0 < ec) (hNp : 0 < Np) (hp : 0 < p) (hSy : 0 < Sy)
    (ewp2 : wp2 = Np * ec ^ 2 / (ma * Mo)) (eWsq : Wsq = w ^ 2 + wp2)
    (egms : gms = wp2 / Wsq) (eAK : AK = (-gms) * p / (ec * Np)) :
    AK = Sy * ((-(1 - gms)) * ec * p / (ma * Sy)) / (Mo * w ^ 2) := by
  subst eAK egms eWsq ewp2
  field_simp
  ring

/-- The energy (1 − γ)·p²/(2·ma·Np) of the collective motion is the sum of the kinetic energy of the drift, Sy·J²/(2·D0s), and the magnetic energy of the displaced mode, Mo·w²·AK²/2. Here J = −(1 − γ)·ec·p/(ma·Sy) is the sheet current density. -/
theorem drift_energy_splits_into_kinetic_and_magnetic_parts (w Mo ma ec Np p Sy wp2 Wsq gms AK D0s : ℝ) (hw : 0 < w) (hMo : 0 < Mo) (hma : 0 < ma)
    (hec : 0 < ec) (hNp : 0 < Np) (hp : 0 < p) (hSy : 0 < Sy)
    (ewp2 : wp2 = Np * ec ^ 2 / (ma * Mo)) (eWsq : Wsq = w ^ 2 + wp2)
    (egms : gms = wp2 / Wsq) (eAK : AK = (-gms) * p / (ec * Np))
    (eD0s : D0s = Np * ec ^ 2 / (ma * Sy)) :
    (1 - gms) * p ^ 2 / (2 * ma * Np) = Sy * ((1 - gms) * ec * p / (ma * Sy)) ^ 2 / (2 * D0s) + Mo * w ^ 2 * AK ^ 2 / 2 := by
  subst eD0s eAK egms eWsq ewp2
  field_simp
  ring

end FreeElectronSheetCoupledToA
